import Mathlib

/-!
# Graded base and two-step germanium profile of a silicon–germanium transistor

The neutral base of a one-dimensional npn transistor extends from the emitter side at position 0 to the collector side at w. There is no recombination, and the hole density, the hole quasi-Fermi energy and the electron diffusivity D0 are uniform. The effective intrinsic density nᵢₑ grows exponentially toward the collector, with a = d(ln nᵢₑ²)/dx. J0 is the electron particle flux toward the collector (current density divided by the elementary charge), and nx is the electron density at position x, taken as zero at w.

For the germanium content, a layer of thickness l0 has either the uniform germanium fraction f0 or two steps: fraction f1 over the thickness s0 on the emitter side, and another fraction over the remaining l0 − s0. Both profiles have the same germanium dose, the integral of the fraction over the thickness.
-/

open Real

namespace GradedBaseAndTwoStepGermanium

/-- The electron density J0/(D0·a)·(1 − exp(−a·(w − x))) satisfies the drift–diffusion equation D0·(dn/dx − a·n) = −J0 with constant flux J0. -/
theorem graded_base_density_satisfies_drift_diffusion (x a J0 D0 w nx : ℝ) (hx : 0 < x) (ha : 0 < a) (hJ0 : 0 < J0) (hD0 : 0 < D0) (hw : 0 < w)
    (enx : nx = J0 / (D0 * a) * (1 - exp ((-a) * (w - x)))) :
    D0 * (deriv (fun x ↦ J0 / (D0 * a) * (1 - exp ((-a) * (w - x)))) x - a * nx) = -J0 := by
  subst enx
  have hder : HasDerivAt (fun x ↦ J0 / (D0 * a) * (1 - exp ((-a) * (w - x)))) _ x :=
    ((((hasDerivAt_id' _).const_sub w).const_mul (-a)).exp.const_sub 1).const_mul (J0 / (D0 * a))
  rw [hder.deriv]
  field_simp
  ring

/-- The collector-side germanium fraction set by equal dose, (f0·l0 − f1·s0)/(l0 − s0), exceeds the uniform fraction f0 by s0·(f0 − f1)/(l0 − s0), a negative excess meaning a lower fraction. -/
theorem collector_side_germanium_excess_at_equal_dose (f0 f1 s0 l0 : ℝ) (hf0 : 0 < f0) (hf1 : 0 < f1) (hs0 : 0 < s0) (hl0 : 0 < l0)
    (hne : l0 - s0 ≠ 0) :
    (f0 * l0 - f1 * s0) / (l0 - s0) - f0 = s0 * (f0 - f1) / (l0 - s0) := by
  field_simp
  ring

end GradedBaseAndTwoStepGermanium
